import Mathlib

/-!
# Muon spin relaxation in a dilute spin glass: the Lorentzian Kubo–Toyabe function and its tail

Muons rest at random sites in a dilute spin glass without external field, their spins initially along z; t is the time. For frozen isotropic fields the polarisation is 1/3 + (2/3) d/dt[t φ(t)], where φ(t) = ⟨cos(γBₓt)⟩, γ is the muon gyromagnetic ratio and Bₓ a local field component. For γBₓ Lorentzian with half-width b, φ(t) = exp(−bt), and the polarisation is the Lorentzian Kubo–Toyabe function gL.

Fluctuations are modelled by redrawing the field from the site's Gaussian distribution at random instants, at mean rate nu. With s the Laplace variable, the polarisation at one site then has the transform g̃/(1 − nu·g̃), where g̃ is the transform of that site's static polarisation, taken at s + nu. For slow fluctuations and long times, only the static tail 1/3 is kept, so g̃ ≈ 1/(3(s + nu)).
-/

open Real

namespace MuonSpinRelaxationInADilute

/-- For positive time t and half-width b, the frozen-field expression 1/3 + (2/3) d/dt[t φ(t)] with φ(t) = exp(−bt) equals the Lorentzian Kubo–Toyabe function gL = 1/3 + (2/3)(1 − bt) exp(−bt). -/
theorem lorentzian_kubo_toyabe_from_exponential_dephasing (t b gL : ℝ) (ht : 0 < t) (hb : 0 < b)
    (egL : gL = 1 / 3 + 2 / 3 * (1 - b * t) * exp ((-b) * t)) :
    1 / 3 + 2 / 3 * deriv (fun t ↦ t * exp ((-b) * t)) t = gL := by
  subst egL
  have hder : HasDerivAt (fun t ↦ t * exp ((-b) * t)) _ t :=
    (hasDerivAt_id' _).fun_mul ((hasDerivAt_id' _).const_mul (-b)).exp
  rw [hder.deriv]
  ring

/-- For positive s and nu, inserting the static-tail transform g̃ = 1/(3(s + nu)) into g̃/(1 − nu·g̃), with the denominator assumed nonzero, gives the single-pole form (1/3)/(s + 2·nu/3). -/
theorem slow_fluctuation_tail_transform_is_single_pole (s nu : ℝ) (hs : 0 < s) (hnu : 0 < nu) (hne : 1 - nu / (3 * (s + nu)) ≠ 0) :
    1 / (3 * (s + nu)) / (1 - nu / (3 * (s + nu))) = 1 / 3 / (s + 2 * nu / 3) := by
  grind

end MuonSpinRelaxationInADilute
